import Mathlib

/-!
# Coverage and Tafel slopes in alkaline hydrogen evolution

Hydrogen evolves on a metal cathode in alkaline solution through adsorbed atoms. The Volmer step adsorbs H from water, and H₂ leaves by the Heyrovsky step (H* with water and an electron) or the Tafel step (two H*). Sites are equivalent and filled at random without interactions; activities at the surface are fixed.

The reduced overpotential is w = eη/(k_B T), with η = E_eq − E, and u = exp(w). Kc = exp(−ΔG_H/(k_B T)), where ΔG_H is the free energy of adsorbing one H from ½ H₂ at 1 bar, without configurational entropy. With the Volmer step in quasi-equilibrium, the coverage is θ = Kc·u/(1 + Kc·u). The symmetry factor p is the same for the Volmer and Heyrovsky steps. Their forward rate constants at w = 0 are k1 and k2, and kr is that of the reverse Volmer step.
-/

open Real

namespace CoverageAndTafelSlopesInAlkaline

/-- For the quasi-equilibrium coverage θ, the derivative with respect to the reduced overpotential w is θ(1 − θ). -/
theorem deriv_coverage_wrt_reduced_overpotential (w Kc : ℝ) (hw : 0 < w) (hKc : 0 < Kc) :
    deriv (fun w ↦ Kc * exp w / (1 + Kc * exp w)) w = Kc * exp w / (1 + Kc * exp w) * (1 - Kc * exp w / (1 + Kc * exp w)) := by
  have hder : HasDerivAt (fun w ↦ Kc * exp w / (1 + Kc * exp w)) _ w :=
    ((hasDerivAt_id' _).exp.const_mul Kc).fun_div (((hasDerivAt_id' _).exp.const_mul Kc).const_add 1) (by positivity)
  rw [hder.deriv]
  field_simp

/-- With the Volmer step in quasi-equilibrium, the logarithm of the forward Heyrovsky rate, proportional to θ·exp(p·w), has the derivative 1 + p − θ with respect to w. -/
theorem deriv_log_heyrovsky_rate_eq_one_add_symmetry_factor_sub_coverage (w p Kc : ℝ) (hw : 0 < w) (hp : 0 < p) (hKc : 0 < Kc) :
    deriv (fun w ↦ log (exp (p * w) * Kc * exp w / (1 + Kc * exp w))) w = 1 + p - Kc * exp w / (1 + Kc * exp w) := by
  have hder : HasDerivAt (fun w ↦ log (exp (p * w) * Kc * exp w / (1 + Kc * exp w))) _ w :=
    (((((hasDerivAt_id' _).const_mul p).exp.mul_const Kc).fun_mul (hasDerivAt_id' _).exp).fun_div (((hasDerivAt_id' _).exp.const_mul Kc).const_add 1) (by positivity)).log (by positivity)
  rw [hder.deriv]
  field_simp
  ring

/-- At the quasi-equilibrium coverage, and with Kc as the ratio of the reverse to the forward rate constant, the reverse Heyrovsky rate divided by the forward one is 1/u². -/
theorem heyrovsky_reverse_forward_ratio_eq_inv_u_sq (u Kc : ℝ) (hu : 0 < u) (hKc : 0 < Kc) :
    Kc * (1 - Kc * u / (1 + Kc * u)) / (Kc * u / (1 + Kc * u) * u) = 1 / u ^ 2 := by
  field_simp
  ring

/-- At the quasi-equilibrium coverage, and with Kc² as the ratio of the reverse to the forward rate constant, the reverse Tafel rate divided by the forward one is 1/u². -/
theorem tafel_reverse_forward_ratio_eq_inv_u_sq (u Kc : ℝ) (hu : 0 < u) (hKc : 0 < Kc) :
    Kc ^ 2 * (1 - Kc * u / (1 + Kc * u)) ^ 2 / (Kc * u / (1 + Kc * u)) ^ 2 = 1 / u ^ 2 := by
  field_simp
  ring

/-- For the steady Volmer–Heyrovsky rate k1·k2·exp(p·w)/(k1 + k2 + kr·exp(−w)), with the reverse Heyrovsky step dropped, the derivative of the logarithm with respect to w is p + kr·exp(−w)/(k1 + k2 + kr·exp(−w)). -/
theorem deriv_log_volmer_heyrovsky_steady_rate (w p k1 k2 kr : ℝ) (hw : 0 < w) (hp : 0 < p) (hk1 : 0 < k1) (hk2 : 0 < k2) (hkr : 0 < kr) :
    deriv (fun w ↦ log (k1 * k2 * exp (p * w) / (k1 + k2 + kr * exp (-w)))) w = p + kr * exp (-w) / (k1 + k2 + kr * exp (-w)) := by
  have hder : HasDerivAt (fun w ↦ log (k1 * k2 * exp (p * w) / (k1 + k2 + kr * exp (-w)))) _ w :=
    ((((hasDerivAt_id' _).const_mul p).exp.const_mul (k1 * k2)).fun_div (((hasDerivAt_id' _).fun_neg.exp.const_mul kr).const_add (k1 + k2)) (by positivity)).log (by positivity)
  rw [hder.deriv]
  field_simp
  ring

end CoverageAndTafelSlopesInAlkaline
